import Mathlib

/-!
# Stress field of a straight edge dislocation: traction and scaling with density

A straight edge dislocation lies along the z axis of an infinite, isotropic, linearly elastic crystal. Its Burgers vector, the increase of the displacement around a right-handed circuit about +z, has length b and points along +x. The shear modulus is mu, the Poisson ratio is nu, and D = mu·b/(2π(1 − nu)). The stress components sxx and sxy, with tension positive, are taken at the point (x, y) relative to the line, where x and y are positive.

For the scaling with density, rho is the number of parallel edge dislocations per cross-sectional area. Here x and H are the positive, dimensionless separations of two dislocations along the glide direction and normal to the glide planes; the actual separations are x/√rho and H/√rho. G = x(x² − H²)/(x² + H²)² is the position factor of the shear stress, evaluated at the dimensionless separations.
-/

open Real

namespace StressFieldOfAStraightEdge

/-- At the point (x, y) on a circle of radius r = √(x² + y²) around the dislocation line, the x component of the traction on the enclosed material is −2Dxy/r³. -/
theorem traction_x_on_circle_around_edge_dislocation (x y b mu nu D sxx sxy : ℝ) (hx : 0 < x) (hy : 0 < y) (hb : 0 < b) (hmu : 0 < mu)
    (hnu : 0 < nu) (hne : 2 * π * (1 - nu) ≠ 0) (eD : D = mu * b / (2 * π * (1 - nu)))
    (esxx : sxx = (-D) * y * (3 * x ^ 2 + y ^ 2) / (x ^ 2 + y ^ 2) ^ 2)
    (esxy : sxy = D * x * (x ^ 2 - y ^ 2) / (x ^ 2 + y ^ 2) ^ 2) :
    (sxx * x + sxy * y) / √(x ^ 2 + y ^ 2) = (-2) * D * x * y / (√(x ^ 2 + y ^ 2)) ^ 3 := by
  subst esxy esxx eD
  field_simp
  rw [Real.sq_sqrt (by positivity)]
  ring

/-- The position factor of the shear stress at the actual separations x/√rho and H/√rho equals √rho times its value G at the dimensionless separations x and H. -/
theorem shear_stress_position_factor_scales_with_sqrt_density (x H rho G : ℝ) (hx : 0 < x) (hH : 0 < H) (hrho : 0 < rho)
    (eG : G = x * (x ^ 2 - H ^ 2) / (x ^ 2 + H ^ 2) ^ 2) :
    x / √rho * ((x / √rho) ^ 2 - (H / √rho) ^ 2) / ((x / √rho) ^ 2 + (H / √rho) ^ 2) ^ 2 = √rho * G := by
  subst eG
  field_simp

end StressFieldOfAStraightEdge
